import Mathlib

/-!
# Apparent activation energy of fluorine atoms diffusing through helium to a silicon surface

F atoms, dilute in He, diffuse steadily in one dimension, without gas-phase loss, to a planar Si surface. Gas and surface share the temperature T. The density is measured at distance d ≫ D/v, where D is the diffusivity and v the mean speed. With β = vd/(4D), the true reaction probability per impact g gives the apparent probability g_app = g/(1 + g(β − 1/2)), taken here as a premise.

In the theorems, t is the thermal energy kT, s the activation energy E, and q0 the prefactor in g = q0·exp(−s/t). For hard spheres at fixed pressure and distance, β = B0/t, so B0 is the constant product βkT. The symbol w stands for gβ. The apparent activation energy is E_app = t²·d(ln g_app)/dt, with the derivative taken at fixed pressure and distance.
-/

open Real

namespace ApparentActivationEnergyOfFluorineAtoms

/-- For g = g₀exp(−E/kT) and β = B0/kT, with kT, E, g₀ and B0 positive and 1 + g(β − 1/2) nonzero, the apparent activation energy is (E + gβkT)/(1 + g(β − 1/2)). -/
theorem apparent_activation_energy_at_fixed_pressure_and_distance (t s B0 q0 : ℝ) (ht : 0 < t) (hs : 0 < s) (hB0 : 0 < B0) (hq0 : 0 < q0)
    (hne : 1 + q0 * exp ((-s) / t) * (B0 / t - 1 / 2) ≠ 0) :
    t ^ 2 * deriv (fun t ↦ log (q0 * exp ((-s) / t) / (1 + q0 * exp ((-s) / t) * (B0 / t - 1 / 2)))) t = (s + q0 * exp ((-s) / t) * B0) / (1 + q0 * exp ((-s) / t) * (B0 / t - 1 / 2)) := by
  have hder : HasDerivAt (fun t ↦ log (q0 * exp ((-s) / t) / (1 + q0 * exp ((-s) / t) * (B0 / t - 1 / 2)))) _ t :=
    ((((hasDerivAt_const _ (-s)).fun_div (hasDerivAt_id' _) (by positivity)).exp.const_mul q0).fun_div (((((hasDerivAt_const _ (-s)).fun_div (hasDerivAt_id' _) (by positivity)).exp.const_mul q0).fun_mul (((hasDerivAt_const _ B0).fun_div (hasDerivAt_id' _) (by positivity)).sub_const (1 / 2))).const_add 1) hne).log (by positivity)
  rw [hder.deriv]
  field_simp
  ring

/-- For positive gβ, kT and E, the expression (E + gβkT)/(1 + gβ), which is the form of the apparent activation energy for g ≪ 1, equals kT + (E − kT)/(1 + gβ). -/
theorem small_g_activation_energy_eq_thermal_energy_plus_reduced_excess (w t s : ℝ) (hw : 0 < w) (ht : 0 < t) (hs : 0 < s) :
    (s + w * t) / (1 + w) = t + (s - t) / (1 + w) := by
  field_simp
  ring

end ApparentActivationEnergyOfFluorineAtoms
